import Mathlib

/-!
# Coupling ratio of facing floating gates in a planar cell array

In a planar memory array, each floating gate is a conducting box with base Fs × Fs and height hs, separated by gaps Fs from its four facing neighbours. A tunnel dielectric (relative permittivity k1s, thickness t1s) lies below each gate and a blocking dielectric (k2s, t2s) above it, both over the full base area. The gaps have relative permittivity kxs. All capacitances are those of parallel plates, without fringing fields or diagonal neighbours.

The coupling ratio rs is the change of a gate's potential per unit change of one facing neighbour's potential, with the gate's charge and all other potentials fixed. The capacitance ratio xs is the capacitance between two facing sidewalls divided by the sum of the tunnel and blocking capacitances of one gate.
-/

open Real

namespace CouplingRatioOfFacingFloatingGates

/-- The coupling ratio rs equals xs / (1 + 4 xs), where xs is the ratio of sidewall to planar capacitance. -/
theorem coupling_ratio_from_capacitance_ratio (Fs hs kxs k1s t1s k2s t2s rs xs : ℝ) (hFs : 0 < Fs) (hhs : 0 < hs) (hkxs : 0 < kxs)
    (hk1s : 0 < k1s) (ht1s : 0 < t1s) (hk2s : 0 < k2s) (ht2s : 0 < t2s)
    (ers : rs = kxs * hs / (Fs ^ 2 * (k1s / t1s + k2s / t2s) + 4 * kxs * hs))
    (exs : xs = kxs * hs / (Fs ^ 2 * (k1s / t1s + k2s / t2s))) :
    xs / (1 + 4 * xs) = rs := by
  subst exs ers
  field_simp

/-- The capacitance ratio xs exceeds the coupling ratio rs by 4 xs rs, which is the fraction 4 xs of rs. -/
theorem capacitance_ratio_sub_coupling_ratio (Fs hs kxs k1s t1s k2s t2s rs xs : ℝ) (hFs : 0 < Fs) (hhs : 0 < hs) (hkxs : 0 < kxs)
    (hk1s : 0 < k1s) (ht1s : 0 < t1s) (hk2s : 0 < k2s) (ht2s : 0 < t2s)
    (ers : rs = kxs * hs / (Fs ^ 2 * (k1s / t1s + k2s / t2s) + 4 * kxs * hs))
    (exs : xs = kxs * hs / (Fs ^ 2 * (k1s / t1s + k2s / t2s))) :
    xs - rs = 4 * xs * rs := by
  subst exs ers
  field_simp
  ring

/-- With the gate height and the dielectrics fixed, the slope of the logarithm of the coupling ratio against the logarithm of the feature size Fs is −2 / (1 + 4 xs). -/
theorem local_exponent_of_coupling_ratio (Fs hs kxs k1s t1s k2s t2s xs : ℝ) (hFs : 0 < Fs) (hhs : 0 < hs) (hkxs : 0 < kxs)
    (hk1s : 0 < k1s) (ht1s : 0 < t1s) (hk2s : 0 < k2s) (ht2s : 0 < t2s)
    (exs : xs = kxs * hs / (Fs ^ 2 * (k1s / t1s + k2s / t2s))) :
    Fs * deriv (fun Fs ↦ log (kxs * hs / (Fs ^ 2 * (k1s / t1s + k2s / t2s) + 4 * kxs * hs))) Fs = (-2) / (1 + 4 * xs) := by
  subst exs
  have hder : HasDerivAt (fun Fs ↦ log (kxs * hs / (Fs ^ 2 * (k1s / t1s + k2s / t2s) + 4 * kxs * hs))) _ Fs :=
    ((hasDerivAt_const _ (kxs * hs)).fun_div ((((hasDerivAt_id' _).fun_pow 2).mul_const (k1s / t1s + k2s / t2s)).add_const (4 * kxs * hs)) (by positivity)).log (by positivity)
  rw [hder.deriv]
  field_simp
  ring

end CouplingRatioOfFacingFloatingGates
